import Mathlib

/-!
# Square-root embedding in a bcc d-band metal: surface energy and band filling

A bcc metal such as molybdenum is modelled by nearest-neighbour tight binding with fixed bond lengths, a rectangular local d band and N_d d electrons on every atom. An atom with z neighbours has bond energy −A·h·√z, where h is the root-mean-square hopping and A = (√3/10)·N_d·(10 − N_d). Each bond adds a repulsion φ, shared equally by its two atoms.

With xx = z/8, bs = √8·A·h and rs = 4φ, an atom's energy relative to separated atoms is E(xx) = rs·xx − bs·√xx. The cohesive energy is −E(1) = bs − rs, and the surface energy per surface atom is E(xx) − E(1), with xx = 1/2 on (100) and 3/4 on (110). Linear bond counting instead estimates the surface energy as (1 − xx)·(bs − rs). The symbol nu = N_d − 5 is the number of d electrons per atom beyond half filling.
-/

open Real

namespace SquareRootEmbeddingInABcc

/-- For positive xx, bs and rs, the bond-counting estimate (1 − xx)·(bs − rs) minus the model's surface energy E(xx) − E(1) equals bs·(√xx − xx). The repulsion rs cancels from this difference. -/
theorem bond_counting_estimate_minus_surface_energy (xx bs rs : ℝ) (hxx : 0 < xx) (hbs : 0 < bs) (hrs : 0 < rs) :
    (1 - xx) * (bs - rs) - (rs * xx - bs * √xx - (rs - bs)) = bs * (√xx - xx) := by
  ring

/-- For N_d = 5 + nu d electrons per atom with nu > 0, the filling factor N_d·(10 − N_d) in the bond energy equals 25 − nu². -/
theorem band_filling_factor_above_half_filling (nu : ℝ) (hnu : 0 < nu) :
    (5 + nu) * (10 - (5 + nu)) = 25 - nu ^ 2 := by
  ring

end SquareRootEmbeddingInABcc
